import Mathlib

/-!
# Thermodynamic ratios and spin coupling flow in a one-dimensional conductor

Electrons in a long conducting chain have short-ranged, repulsive, spin-rotation-invariant interactions. The filling is incommensurate, there is no magnetic field, and charge and spin excitations are gapless, with velocities uR and uS. The Fermi velocity without interactions is w, and K is the charge Luttinger parameter, equal to 1 without interactions.

In the low-temperature limit, three quantities relative to their values for free electrons of the same density are taken as premises: the spin susceptibility w/uS, the linear heat-capacity coefficient (w/2)(1/uR + 1/uS) and the compressibility w K/uR.

For a weakly repulsive Hubbard chain, y = Ua/(πħw) is the starting value of the spin backscattering coupling, with on-site repulsion U and site spacing a. The logarithm of the length scale, counted from the start of the flow, is l, and the coupling at l is y/(1 + y l).
-/

open Real

namespace ThermodynamicRatiosAndSpinCouplingFlow

/-- The Wilson ratio, which is the susceptibility ratio divided by the heat-capacity ratio, equals 2 uR/(uR + uS). -/
theorem wilson_ratio_from_charge_and_spin_velocities (w uR uS : ℝ) (hw : 0 < w) (huR : 0 < uR) (huS : 0 < uS) :
    w / uS / (w / 2 * (1 / uR + 1 / uS)) = 2 * uR / (uR + uS) := by
  field_simp
  ring

/-- The compressibility ratio, divided by twice the heat-capacity ratio minus the susceptibility ratio, equals K, provided that this divisor is not zero. -/
theorem charge_luttinger_parameter_from_thermodynamic_ratios (K w uR uS : ℝ) (hK : 0 < K) (hw : 0 < w) (huR : 0 < uR) (huS : 0 < uS)
    (hne : 2 * (w / 2 * (1 / uR + 1 / uS)) - w / uS ≠ 0) :
    w * K / uR / (2 * (w / 2 * (1 / uR + 1 / uS)) - w / uS) = K := by
  grind

/-- For positive y and l, the derivative of the coupling y/(1 + y l) with respect to l is minus the square of the coupling. -/
theorem deriv_backscattering_coupling_eq_neg_sq (y l : ℝ) (hy : 0 < y) (hl : 0 < l) :
    deriv (fun l ↦ y / (1 + y * l)) l = -(y / (1 + y * l)) ^ 2 := by
  have hder : HasDerivAt (fun l ↦ y / (1 + y * l)) _ l :=
    (hasDerivAt_const _ y).fun_div (((hasDerivAt_id' _).const_mul y).const_add 1) (by positivity)
  rw [hder.deriv]
  field_simp
  ring

end ThermodynamicRatiosAndSpinCouplingFlow
